import Mathlib

/-!
# Symmetry probabilities of a random bimetallic icosahedral cluster

A rigid cluster consists of a centre and a shell of 12 sites at the vertices of a regular icosahedron. Each site independently holds metal Y with probability p, otherwise metal X. A configuration's exact symmetry is the subgroup of Iₕ leaving it unchanged; the centre does not affect it.

A symmetry class has probability m(1−p)¹² Σₖ aₖtᵏ, with t = p/(1−p). Here m counts shell configurations per isomer (120 for C₁, 60 for C₂ and Cₛ), and aₖ counts shell isomers of that class with k atoms of Y, mirror images counting as one. This formula and these counts are taken as premises.

PC1, PC2 and PCs are the probabilities of exact symmetry C₁ (none), C₂ (one twofold axis) and Cₛ (one mirror plane). The variable uu is u = p(1−p), and QC1, QC2 and QCs are the corresponding closed forms, polynomials in u.
-/

open Real

namespace SymmetryProbabilitiesOfARandomBimetallic

/-- For p > 0 and u = p(1−p), the sum p⁴ + (1−p)⁴ equals 1 − 4u + 2u². -/
theorem sum_of_fourth_powers_in_u (p uu : ℝ) (hp : 0 < p) (euu : uu = p * (1 - p)) :
    p ^ 4 + (1 - p) ^ 4 = 1 - 4 * uu + 2 * uu ^ 2 := by
  subst euu
  ring

/-- For p > 0 and u = p(1−p), the sum p⁶ + (1−p)⁶ equals 1 − 6u + 9u² − 2u³. -/
theorem sum_of_sixth_powers_in_u (p uu : ℝ) (hp : 0 < p) (euu : uu = p * (1 - p)) :
    p ^ 6 + (1 - p) ^ 6 = 1 - 6 * uu + 9 * uu ^ 2 - 2 * uu ^ 3 := by
  subst euu
  ring

/-- For p > 0 and p ≠ 1, the probability of exact symmetry C₁, given as 120(1−p)¹²(2t⁵ + 4t⁶ + 2t⁷) with t = p/(1−p), equals 240u⁵. -/
theorem asymmetric_probability_closed_form (p PC1 uu QC1 : ℝ) (hp : 0 < p) (hne : 1 - p ≠ 0)
    (ePC1 : PC1 = 120 * (1 - p) ^ 12 * (2 * (p / (1 - p)) ^ 5 + 4 * (p / (1 - p)) ^ 6 + 2 * (p / (1 - p)) ^ 7))
    (euu : uu = p * (1 - p)) (eQC1 : QC1 = 240 * uu ^ 5) :
    PC1 = QC1 := by
  subst eQC1 euu ePC1
  field_simp
  ring

/-- For p > 0 and p ≠ 1, the probability of exact symmetry C₂, given as 60(1−p)¹²(2t⁴ + 2t⁶ + 2t⁸) with t = p/(1−p), equals 120u⁴(1−u)(1−3u). -/
theorem twofold_symmetry_probability_closed_form (p PC2 uu QC2 : ℝ) (hp : 0 < p) (hne : 1 - p ≠ 0)
    (ePC2 : PC2 = 60 * (1 - p) ^ 12 * (2 * (p / (1 - p)) ^ 4 + 2 * (p / (1 - p)) ^ 6 + 2 * (p / (1 - p)) ^ 8))
    (euu : uu = p * (1 - p)) (eQC2 : QC2 = 120 * uu ^ 4 * (1 - uu) * (1 - 3 * uu)) :
    PC2 = QC2 := by
  subst eQC2 euu ePC2
  field_simp
  ring

/-- For p > 0 and p ≠ 1, the probability of exact symmetry Cₛ, given as 60(1−p)¹²(3t³ + 5t⁴ + 9t⁵ + 2t⁶ + 9t⁷ + 5t⁸ + 3t⁹) with t = p/(1−p), equals 60u³(3 − 13u + 16u² − 12u³). -/
theorem mirror_symmetry_probability_closed_form (p PCs uu QCs : ℝ) (hp : 0 < p) (hne : 1 - p ≠ 0)
    (ePCs : PCs = 60 * (1 - p) ^ 12 * (3 * (p / (1 - p)) ^ 3 + 5 * (p / (1 - p)) ^ 4 + 9 * (p / (1 - p)) ^ 5 + 2 * (p / (1 - p)) ^ 6 + 9 * (p / (1 - p)) ^ 7 + 5 * (p / (1 - p)) ^ 8 + 3 * (p / (1 - p)) ^ 9))
    (euu : uu = p * (1 - p))
    (eQCs : QCs = 60 * uu ^ 3 * (3 - 13 * uu + 16 * uu ^ 2 - 12 * uu ^ 3)) :
    PCs = QCs := by
  subst eQCs euu ePCs
  field_simp
  ring

end SymmetryProbabilitiesOfARandomBimetallic
